import Mathlib

/-!
# Fabry–Pérot phase at a Laughlin edge with bulk–edge coupling

A Fabry–Pérot cell holds a Laughlin liquid at filling factor nus = 1/m (m odd). The reduced flux is ph = BĀ/(h/e), with magnetic field B and reference area Ā; qq electrons make this area neutral, and Ns counts localized quasielectrons minus quasiholes. The excess electron numbers are nI at the interfering edge and nL = nus·(ph + Ns) − qq in the bulk. The energy is assumed to be kI·nI²/2 + kIL·nI·nL + kL·nL²/2, positive definite, with edge, coupling and bulk constants kI, kIL and kL. The interference phase is taken as 2π(qq + nI + nL); its thermal average over nI is the mean phase 2π(qq + (1 − kIL/kI)·nL). When Ns also equilibrates at temperature T, its Boltzmann weight is exp(−u²/(2·ws)), where u = nL/nus and ws = k_B·T/(nus²·(kL − kIL²/kI)).
-/

open Real

namespace FabryPRotPhaseAtA

/-- The energy of the coupled edge and bulk equals a square in nI + (kIL/kI)·nL with coefficient kI/2, plus a pure bulk term (kL − kIL²/kI)·nL²/2. -/
theorem charging_energy_completed_square (nI nL kI kIL kL : ℝ) (hkI : 0 < kI) (hkIL : 0 < kIL) (hkL : 0 < kL) :
    kI * nI ^ 2 / 2 + kIL * nI * nL + kL * nL ^ 2 / 2 = kI * (nI + kIL / kI * nL) ^ 2 / 2 + (kL - kIL ^ 2 / kI) * nL ^ 2 / 2 := by
  field_simp
  ring

/-- With the bulk excess nL = nus·(ph + Ns) − qq inserted, the mean phase equals 2π[(1 − kIL/kI)·nus·(ph + Ns) + (kIL/kI)·qq]. -/
theorem mean_phase_in_flux_and_quasiparticle_number (ph qq Ns kI kIL nus : ℝ) (hkI : 0 < kI) (hkIL : 0 < kIL) (hnus : 0 < nus) :
    2 * π * (qq + (1 - kIL / kI) * (nus * (ph + Ns) - qq)) = 2 * π * ((1 - kIL / kI) * nus * (ph + Ns) + kIL / kI * qq) := by
  ring

/-- At fixed Ns and qq, the derivative of the mean phase with respect to the reduced flux ph is 2π·nus·(1 − kIL/kI). -/
theorem mean_phase_flux_slope (ph qq Ns kI kIL nus : ℝ) (hkI : 0 < kI) (hkIL : 0 < kIL) (hnus : 0 < nus) :
    deriv (fun ph ↦ 2 * π * (qq + (1 - kIL / kI) * (nus * (ph + Ns) - qq))) ph = 2 * π * nus * (1 - kIL / kI) := by
  have hder : HasDerivAt (fun ph ↦ 2 * π * (qq + (1 - kIL / kI) * (nus * (ph + Ns) - qq))) _ ph :=
    ((((((hasDerivAt_id' _).add_const Ns).const_mul nus).sub_const qq).const_mul (1 - kIL / kI)).const_add qq).const_mul (2 * π)
  rw [hder.deriv]
  ring

/-- The exponent (u² − (u − 1)²)/(2·ws) in the ratio of the Boltzmann weight of Ns − 1 to that of Ns equals (u − 1/2)/ws. -/
theorem neighbouring_boltzmann_exponent_difference (u ws : ℝ) (hws : 0 < ws) :
    (u ^ 2 - (u - 1) ^ 2) / (2 * ws) = (u - 1 / 2) / ws := by
  ring

end FabryPRotPhaseAtA
